import Mathlib

/-!
# Colloidal Energy Barrier and Particle Retention in a Pore

A spherical colloidal particle of radius R faces a plane wall across a gap h. Its interaction energy is modelled as W = B·exp(−h/λ) − A·R/(6h), a screened repulsion of amplitude B and screening length λ plus a van der Waals attraction with Hamaker constant A. In the first two theorems x = h/λ is the scaled gap, and the scaled energy is W/B. In the first, p = A·R/(6B·λ) is the attraction parameter.

The last theorem concerns such particles flowing through a cylindrical pore and attaching to its wall, without axial diffusion or detachment. There z is the position along the pore, l the radius that the particle centres can reach, s the mean speed along the pore, and p the attachment velocity, which is the flux to the wall divided by the concentration in the flowing liquid.
-/

open Real

namespace ColloidalEnergyBarrierAndParticleRetention

/-- The derivative of the scaled energy exp(−x) − p/x with respect to the scaled gap x is (p − x²·exp(−x))/x². -/
theorem deriv_scaled_interaction_energy (x p : ℝ) (hx : 0 < x) (hp : 0 < p) :
    deriv (fun x ↦ exp (-x) - p / x) x = (p - x ^ 2 * exp (-x)) / x ^ 2 := by
  have hder : HasDerivAt (fun x ↦ exp (-x) - p / x) _ x :=
    (hasDerivAt_id' _).fun_neg.exp.fun_sub ((hasDerivAt_const _ p).fun_div (hasDerivAt_id' _) (by positivity))
  rw [hder.deriv]
  field_simp
  ring

/-- When the attraction parameter equals x²·exp(−x), the value for which the scaled energy is stationary at x, the scaled energy there is this parameter times (1 − x)/x². -/
theorem scaled_energy_at_stationary_gap (x : ℝ) (hx : 0 < x) :
    exp (-x) - x ^ 2 * exp (-x) / x = x ^ 2 * exp (-x) * (1 - x) / x ^ 2 := by
  field_simp

/-- The concentration relative to the inlet, exp(−2p·z/(l·s)), satisfies the particle balance of the pore: the decrease of the particle flow per length along z equals the loss to the wall per length. -/
theorem exponential_concentration_satisfies_pore_balance (s l p z : ℝ) (hs : 0 < s) (hl : 0 < l) (hp : 0 < p) (hz : 0 < z) :
    π * l ^ 2 * s * deriv (fun z ↦ exp ((-2) * p * z / (l * s))) z = (-2) * π * l * p * exp ((-2) * p * z / (l * s)) := by
  have hder : HasDerivAt (fun z ↦ exp ((-2) * p * z / (l * s))) _ z :=
    (((hasDerivAt_id' _).const_mul ((-2) * p)).div_const (l * s)).exp
  rw [hder.deriv]
  field_simp

end ColloidalEnergyBarrierAndParticleRetention
